import Mathlib

/-!
# Void nucleation at a metal/dielectric interface under tension

An empty void forms in copper under uniform, constant hydrostatic tension s. It is a spherical cap with radius of curvature r and a flat base on a rigid dielectric. Changes of elastic strain energy are neglected.

g is the copper surface energy per area. co is the cosine of the angle between base and free surface, measured inside the void; at lowest energy, co = (interface energy − dielectric surface energy)/g, all per area. fs = (2 + co)(1 − co)²/4 is the void's volume divided by that of a full sphere of radius r.

Independent attempts succeed with probability exp(−barrier/(kT)), with k the Boltzmann constant and T the temperature. l is the natural logarithm of the total number of attempts. The threshold stress gives one expected nucleation event. Q is 16πg³fs/(3kT) in threshold_stress_deriv_log_attempts and the threshold stress in log_expected_events_stress_sensitivity.
-/

open Real

namespace VoidNucleationAtAMetalDielectric

/-- For a void with the angle of lowest energy, the copper surface term and the base term of the surface free energy, each divided by πr², add up to g(2 + co)(1 − co)². -/
theorem cap_surface_energy_factored (g co : ℝ) (hg : 0 < g) :
    2 * g * (1 - co) - g * co * (1 - co ^ 2) = g * (2 + co) * (1 - co) ^ 2 := by
  ring

/-- The derivative of the void's free energy with respect to the radius of curvature r is zero at r = 2g/s. -/
theorem void_free_energy_stationary_at_critical_radius (g s fs : ℝ) (hg : 0 < g) (hs : 0 < s) (hfs : 0 < fs) :
    deriv (fun r ↦ 4 * π * fs * (g * r ^ 2 - s * r ^ 3 / 3)) (2 * g / s) = 0 := by
  have hder : HasDerivAt (fun r ↦ 4 * π * fs * (g * r ^ 2 - s * r ^ 3 / 3)) _ (2 * g / s) :=
    ((((hasDerivAt_id' _).fun_pow 2).const_mul g).fun_sub ((((hasDerivAt_id' _).fun_pow 3).const_mul s).div_const 3)).const_mul (4 * π * fs)
  rw [hder.deriv]
  grind

/-- At the radius of curvature 2g/s, the free energy of the void equals 16πg³fs/(3s²). -/
theorem void_free_energy_at_critical_radius (g s fs : ℝ) (hg : 0 < g) (hs : 0 < s) (hfs : 0 < fs) :
    4 * π * fs * (g * (2 * g / s) ^ 2 - s * (2 * g / s) ^ 3 / 3) = 16 * π * g ^ 3 * fs / (3 * s ^ 2) := by
  field_simp
  ring

/-- The derivative of the threshold stress √(Q/l) with respect to l, at constant Q, is minus the threshold stress divided by 2l. -/
theorem threshold_stress_deriv_log_attempts (l Q : ℝ) (hl : 0 < l) (hQ : 0 < Q) :
    deriv (fun l ↦ √(Q / l)) l = (-√(Q / l)) / (2 * l) := by
  have hder : HasDerivAt (fun l ↦ √(Q / l)) _ l :=
    ((hasDerivAt_const _ Q).fun_div (hasDerivAt_id' _) (by positivity)).sqrt (by positivity)
  rw [hder.deriv]
  grind

/-- The logarithm of the expected number of nucleation events, l(1 − (Q/s)²), has a derivative with respect to the stress s which, multiplied by s, equals 2l(Q/s)². -/
theorem log_expected_events_stress_sensitivity (s l Q : ℝ) (hs : 0 < s) (hl : 0 < l) (hQ : 0 < Q) :
    s * deriv (fun s ↦ l * (1 - (Q / s) ^ 2)) s = 2 * l * (Q / s) ^ 2 := by
  have hder : HasDerivAt (fun s ↦ l * (1 - (Q / s) ^ 2)) _ s :=
    ((((hasDerivAt_const _ Q).fun_div (hasDerivAt_id' _) (by positivity)).fun_pow 2).const_sub 1).const_mul l
  rw [hder.deriv]
  grind

end VoidNucleationAtAMetalDielectric
